import Mathlib

/-!
# Elastic pull-off of a plastically flattened adhering sphere

A sphere of radius Rs adheres to a flat wall in a liquid, with work of adhesion ws per unit area and zero-range attraction. Without external load, it slowly flattens plastically against a constant mean pressure Hs, its hardness during contact formation. The contact radius A ≪ Rs is reached when ws = A²·Hs/(2·Rs); the plastic approach is A²/(2·Rs). The elastic displacement neglected during formation is estimated as π·A·Hs/(2·Es).

For the subsequent pull, both bodies are isotropic linear elastic half-spaces, joined without residual stress or shear traction, with combined modulus Es: 1/Es = (1−ν₁²)/E₁ + (1−ν₂²)/E₂ (Young's moduli E₁, E₂; Poisson ratios ν₁, ν₂). At variable contact radius x, the total energy is −F²/(4·x·Es) − π·x²·ws under a fixed pull F, and Es·x·u² − π·x²·ws at fixed displacement u. The elastic separation force is F_el = √(8·π·Es·ws·A³).
-/

open Real

namespace ElasticPullOffOfAPlastically

/-- With the pull held fixed at F_el = √(8·π·Es·ws·A³), the derivative of the total energy with respect to the contact radius x vanishes at x = A. -/
theorem energy_at_fixed_pull_stationary_at_separation_force (A Es ws : ℝ) (hA : 0 < A) (hEs : 0 < Es) (hws : 0 < ws) :
    deriv (fun x ↦ (-(√(8 * π * Es * ws * A ^ 3)) ^ 2) / (4 * x * Es) - π * x ^ 2 * ws) A = 0 := by
  have hder : HasDerivAt (fun x ↦ (-(√(8 * π * Es * ws * A ^ 3)) ^ 2) / (4 * x * Es) - π * x ^ 2 * ws) _ A :=
    ((hasDerivAt_const _ (-(√(8 * π * Es * ws * A ^ 3)) ^ 2)).fun_div (((hasDerivAt_id' _).const_mul 4).mul_const Es) (by positivity)).fun_sub ((((hasDerivAt_id' _).fun_pow 2).const_mul π).mul_const ws)
  rw [hder.deriv]
  field_simp
  rw [Real.sq_sqrt (by positivity)]
  ring

/-- With the displacement held fixed at u = F_el/(2·A·Es), the derivative of the elastic plus adhesion energy with respect to the contact radius x vanishes at x = A. -/
theorem energy_at_fixed_displacement_stationary_at_separation_force (A Es ws : ℝ) (hA : 0 < A) (hEs : 0 < Es) (hws : 0 < ws) :
    deriv (fun x ↦ Es * x * (√(8 * π * Es * ws * A ^ 3) / (2 * A * Es)) ^ 2 - π * x ^ 2 * ws) A = 0 := by
  have hder : HasDerivAt (fun x ↦ Es * x * (√(8 * π * Es * ws * A ^ 3) / (2 * A * Es)) ^ 2 - π * x ^ 2 * ws) _ A :=
    (((hasDerivAt_id' _).const_mul Es).mul_const ((√(8 * π * Es * ws * A ^ 3) / (2 * A * Es)) ^ 2)).fun_sub ((((hasDerivAt_id' _).fun_pow 2).const_mul π).mul_const ws)
  rw [hder.deriv]
  field_simp
  rw [Real.sq_sqrt (by positivity)]
  ring

/-- With the work of adhesion set to A²·Hs/(2·Rs), the square of the elastic separation force divided by the square of the plastic load π·A²·Hs equals 4·Es·A/(π·Rs·Hs). -/
theorem squared_ratio_of_separation_force_to_plastic_load (A Es Hs Rs : ℝ) (hA : 0 < A) (hEs : 0 < Es) (hHs : 0 < Hs) (hRs : 0 < Rs) :
    8 * π * Es * (A ^ 2 * Hs / (2 * Rs)) * A ^ 3 / (π * A ^ 2 * Hs) ^ 2 = 4 * Es * A / (π * Rs * Hs) := by
  field_simp
  ring

/-- The plastic approach A²/(2·Rs) divided by the estimated elastic displacement π·A·Hs/(2·Es) equals one quarter of 4·Es·A/(π·Rs·Hs), the squared ratio of the elastic separation force to the plastic load. -/
theorem plastic_to_elastic_approach_eq_quarter_squared_force_ratio (A Es Hs Rs : ℝ) (hA : 0 < A) (hEs : 0 < Es) (hHs : 0 < Hs) (hRs : 0 < Rs) :
    A ^ 2 / (2 * Rs) / (π * A * Hs / (2 * Es)) = 4 * Es * A / (π * Rs * Hs) / 4 := by
  field_simp

end ElasticPullOffOfAPlastically
